import Mathlib

/-!
# Recoil in a binary collision with inelastic loss

An ion of mass m1 and speed v strikes an atom of mass m2 at rest, and part of the kinetic energy goes into electronic excitation. The motion is non-relativistic, the pair is isolated, and the masses do not change. Elab is the ion's kinetic energy before the collision, Ecm the energy of relative motion before the collision, and Vc the speed of the centre of mass. The relative speed after the collision is f times v, and th is the scattering angle in the centre-of-mass frame. After the collision, px and py are the laboratory velocity components of the ion along and perpendicular to the incident direction, in the scattering plane; ux and uy are those of the struck atom.
-/

open Real

namespace RecoilInABinaryCollisionWith

/-- The energy of relative motion before the collision is the fraction m2/(m1 + m2) of the ion's laboratory kinetic energy. -/
theorem relative_energy_from_lab_energy (m1 m2 v Ecm Elab : ℝ) (hm1 : 0 < m1) (hm2 : 0 < m2) (hv : 0 < v)
    (eEcm : Ecm = m1 * m2 / (m1 + m2) * v ^ 2 / 2) (eElab : Elab = m1 * v ^ 2 / 2) :
    Ecm = m2 * Elab / (m1 + m2) := by
  subst eElab eEcm
  ring

/-- The ion's laboratory kinetic energy before the collision is the sum of the kinetic energy of the centre-of-mass motion and the energy of relative motion. -/
theorem lab_energy_eq_centre_of_mass_energy_add_relative_energy (m1 m2 v Ecm Elab Vc : ℝ) (hm1 : 0 < m1) (hm2 : 0 < m2) (hv : 0 < v)
    (eEcm : Ecm = m1 * m2 / (m1 + m2) * v ^ 2 / 2) (eElab : Elab = m1 * v ^ 2 / 2)
    (eVc : Vc = m1 * v / (m1 + m2)) :
    Elab = (m1 + m2) * Vc ^ 2 / 2 + Ecm := by
  subst eVc eElab eEcm
  field_simp

/-- With the final velocities built from the centre-of-mass and relative motion, the total momentum along the incident direction equals the ion's initial momentum m1 v. -/
theorem final_momentum_along_incidence_eq_initial (m1 m2 v f th Vc px ux : ℝ) (hm1 : 0 < m1) (hm2 : 0 < m2) (hv : 0 < v) (hf : 0 < f)
    (hth : 0 < th) (eVc : Vc = m1 * v / (m1 + m2))
    (epx : px = Vc + f * m2 * v / (m1 + m2) * cos th) (eux : ux = Vc - f * Vc * cos th) :
    m1 * px + m2 * ux = m1 * v := by
  subst eux epx eVc
  field_simp
  ring

/-- With the final velocities built in the same way, the momenta of the ion and the struck atom perpendicular to the incident direction add up to zero. -/
theorem final_transverse_momentum_eq_zero (m1 m2 v f th py Vc uy : ℝ) (hm1 : 0 < m1) (hm2 : 0 < m2) (hv : 0 < v) (hf : 0 < f)
    (hth : 0 < th) (epy : py = f * m2 * v / (m1 + m2) * sin th)
    (eVc : Vc = m1 * v / (m1 + m2)) (euy : uy = (-f) * Vc * sin th) :
    m1 * py + m2 * uy = 0 := by
  subst euy eVc epy
  ring

/-- In units of m1 m2 Elab/(m1 + m2)², the elastic recoil energy minus the recoil energy with loss, at the same incident energy and angle th, is the product of 1 − f and 4 sin²(th/2) − (1 − f). -/
theorem elastic_sub_inelastic_recoil_factorization (f th : ℝ) (hf : 0 < f) (hth : 0 < th) :
    4 * (sin (th / 2)) ^ 2 - ((1 - f) ^ 2 + 4 * f * (sin (th / 2)) ^ 2) = (1 - f) * (4 * (sin (th / 2)) ^ 2 - (1 - f)) := by
  ring

end RecoilInABinaryCollisionWith
